import Mathlib

/-!
# Stage time constant of a ring oscillator with stacked-sheet transistors

Each stage of a ring oscillator uses transistors with N stacked sheets. Pull-up and pull-down are both assumed to have resistance r/N + R0: N sheets of resistance r in parallel, in series with a shared access resistance R0. The output node has capacitance CL + N·cs, with CL the fixed load and cs the self-capacitance per sheet. These four parameters are positive and independent of N and voltage. With abrupt switching at half the supply and exponential relaxation of the output, the frequency is inversely proportional to the time constant τ(N) = (r/N + R0)(CL + N·cs).

In the form τ(N) = a/N + bb + d·N, the coefficients are a = r·CL, bb = r·cs + R0·CL and d = R0·cs. N is treated as a positive real number, lam is a positive scale factor, and u is a positive variable with the dimension of time.
-/

open Real

namespace StageTimeConstantOfARing

/-- The stage time constant is the sum of a term r·CL/N, a constant term r·cs + R0·CL, and a term R0·cs·N. -/
theorem time_constant_expansion (r R0 CL cs N : ℝ) (hr : 0 < r) (hR0 : 0 < R0) (hCL : 0 < CL) (hcs : 0 < cs) (hN : 0 < N) :
    (r / N + R0) * (CL + N * cs) = r * CL / N + (r * cs + R0 * CL) + R0 * cs * N := by
  field_simp
  ring

/-- Going from N to N + 1 sheets changes the time constant a/N + bb + d·N by d − a/(N(N + 1)). -/
theorem time_constant_change_on_adding_a_sheet (N a d bb : ℝ) (hN : 0 < N) (ha : 0 < a) (hd : 0 < d) (hbb : 0 < bb) :
    a / (N + 1) + bb + d * (N + 1) - (a / N + bb + d * N) = d - a / (N * (N + 1)) := by
  field_simp
  ring

/-- Multiplying both resistances by lam and dividing both capacitances by lam leaves the time constant unchanged for any number of sheets. -/
theorem time_constant_invariant_under_rescaling (r R0 CL cs N lam : ℝ) (hr : 0 < r) (hR0 : 0 < R0) (hCL : 0 < CL) (hcs : 0 < cs)
    (hN : 0 < N) (hlam : 0 < lam) :
    (lam * r / N + lam * R0) * (CL / lam + N * cs / lam) = (r / N + R0) * (CL + N * cs) := by
  field_simp

/-- The quadratic u² − bb·u + a·d, with its coefficients written in the device parameters, factors as (u − r·cs)(u − R0·CL). -/
theorem quadratic_factors_through_rc_products (r R0 CL cs u : ℝ) (hr : 0 < r) (hR0 : 0 < R0) (hCL : 0 < CL) (hcs : 0 < cs) (hu : 0 < u) :
    (u - r * cs) * (u - R0 * CL) = u ^ 2 - (r * cs + R0 * CL) * u + r * CL * (R0 * cs) := by
  ring

/-- Replacing r by R0·CL/cs and CL by r·cs/R0 at fixed R0 and cs, which exchanges the products r·cs and R0·CL, leaves the time constant unchanged for any number of sheets. -/
theorem time_constant_invariant_under_swapping_rc_products (r R0 CL cs N : ℝ) (hr : 0 < r) (hR0 : 0 < R0) (hCL : 0 < CL) (hcs : 0 < cs) (hN : 0 < N) :
    (R0 * CL / cs / N + R0) * (r * cs / R0 + N * cs) = (r / N + R0) * (CL + N * cs) := by
  field_simp

end StageTimeConstantOfARing
